import Mathlib

/-!
# Electron accumulation at a low-barrier contact

A contact at x = 0 fills a uniform semiconductor half-space x > 0 with nondegenerate electrons in thermal equilibrium. The field vanishes far away. With electrons as the only space charge, their density is proportional to 1/(x + lamP)². Here x is the distance from the contact, P the barrier (conduction-band edge at the contact minus Fermi level), t the thermal energy kT, lamP = A·exp(P/(2t)) a length, and A its value at P = 0.

An extended model adds nondegenerate holes and uniform, singly charged net donors. There v is the rise of the band edge from its value at the contact, divided by kT; ps is the hole density at the contact and ND the donor density, both divided by the electron density at the contact.

The symbol y is lamP/x in deviation_product_expansion and the ratio of bulk to local electron density in correction_bound_derivative.
-/

open Real

namespace ElectronAccumulationAtALowBarrier

/-- With y as the ratio of the length lamP to the distance from the contact, the product of 1 − 2y and (1 + y)² equals 1 − 3y² − 2y³. -/
theorem deviation_product_expansion (y : ℝ) (hy : 0 < y) :
    (1 - 2 * y) * (1 + y) ^ 2 = 1 - 3 * y ^ 2 - 2 * y ^ 3 := by
  ring

/-- At fixed temperature and position, the barrier-dependent part of the logarithm of the electron density, −2 ln(x + lamP), has the derivative −lamP/(t(x + lamP)) with respect to the barrier P. -/
theorem log_density_derivative_wrt_barrier (x P t A lamP : ℝ) (hx : 0 < x) (hP : 0 < P) (ht : 0 < t) (hA : 0 < A)
    (elamP : lamP = A * exp (P / (2 * t))) :
    deriv (fun P ↦ (-2) * log (x + A * exp (P / (2 * t)))) P = (-lamP) / (t * (x + lamP)) := by
  subst elamP
  have hder : HasDerivAt (fun P ↦ (-2) * log (x + A * exp (P / (2 * t)))) _ P :=
    (((((hasDerivAt_id' _).div_const (2 * t)).exp.const_mul A).const_add x).log (by positivity)).const_mul (-2)
  rw [hder.deriv]
  field_simp

/-- The sum of the scaled electron density exp(−v), the scaled hole density ps·exp(v) and the donor term ND·v has a derivative with respect to v equal to minus the scaled electron density less the scaled hole and donor densities. -/
theorem density_sum_derivative_wrt_band_bending (v ps ND : ℝ) (hv : 0 < v) (hps : 0 < ps) (hND : 0 < ND) :
    deriv (fun v ↦ exp (-v) + ps * exp v + ND * v) v = -(exp (-v) - ps * exp v - ND) := by
  have hder : HasDerivAt (fun v ↦ exp (-v) + ps * exp v + ND * v) _ v :=
    ((hasDerivAt_id' _).fun_neg.exp.fun_add ((hasDerivAt_id' _).exp.const_mul ps)).fun_add ((hasDerivAt_id' _).const_mul ND)
  rw [hder.deriv]
  ring

/-- The expression y(2 − ln y), which bounds the relative effect of holes and donors on the squared slope of the band edge at a given electron density, has the derivative 1 − ln y with respect to the density ratio y. -/
theorem correction_bound_derivative (y : ℝ) (hy : 0 < y) :
    deriv (fun y ↦ y * (2 - log y)) y = 1 - log y := by
  have hder : HasDerivAt (fun y ↦ y * (2 - log y)) _ y :=
    (hasDerivAt_id' _).fun_mul (((hasDerivAt_id' _).log (by positivity)).const_sub 2)
  rw [hder.deriv]
  field_simp
  ring

end ElectronAccumulationAtALowBarrier
